import Mathlib

/-!
# Etching by fluorocarbon left after a purge: wrong and corrected counts

In a model of SiO₂ etching, a fluorocarbon dose saturates the surface. Dosing ends at t = 0, and the reactant flux then decays as J₀ exp(−t/T), with decay time T. A purge of duration tp is followed by argon ion bombardment of duration tr. Reactant sticks with probability s on bare sites only. Ions quickly clear each modified site, removing n atoms and leaving it bare; nothing etches without ions.

With A = n s J₀ T, the leftover gas removes A exp(−tp/T)[1 − exp(−tr/T)] extra atoms per area. This corrected count includes only the flux arriving during bombardment. The wrong count, A[1 − exp(−(tp + tr)/T)], also includes the flux during the purge, when the surface is still saturated. The theorems concern these counts divided by A.
-/

open Real

namespace EtchingByFluorocarbonLeftAfterA

/-- The derivative of the wrong count divided by A, 1 − exp(−(tp + tr)/T), with respect to the purge time tp is exp(−(tp + tr)/T)/T. -/
theorem wrong_count_derivative_in_purge_time (T tp tr : ℝ) (hT : 0 < T) (htp : 0 < tp) (htr : 0 < tr) :
    deriv (fun tp ↦ 1 - exp ((-(tp + tr)) / T)) tp = exp ((-(tp + tr)) / T) / T := by
  have hder : HasDerivAt (fun tp ↦ 1 - exp ((-(tp + tr)) / T)) _ tp :=
    (((hasDerivAt_id' _).add_const tr).fun_neg.div_const T).exp.const_sub 1
  rw [hder.deriv]
  ring

/-- The corrected count divided by A, exp(−tp/T)[1 − exp(−tr/T)], is zero when the bombardment time tr is zero. -/
theorem corrected_count_vanishes_without_bombardment (T tp : ℝ) (hT : 0 < T) (htp : 0 < tp) :
    exp ((-tp) / T) * (1 - exp ((-0) / T)) = 0 := by
  norm_num

end EtchingByFluorocarbonLeftAfterA
